import Mathlib

/-!
# Axial stiffness of a laterally displaced fixed–guided beam

A uniform Euler–Bernoulli beam (Young's modulus Es, length Ls, in-plane width ws, depth ts, I = ts·ws³/12) is clamped at one end; the other end is guided at zero slope and displaced sideways by yy. Slopes are small. The following results are taken as given.

Under axial tension P, with z = (Ls/2)·√(P/(Es·I)), the slope in units of yy/Ls is φ(s) = z(cosh z − cosh zs)/(z cosh z − sinh z), where s runs from −1 (clamp) to 1 (guided end).

At zero axial load and held yy, the axial compliance 1/k is the stretching term Ls/(Es·ws·ts) plus the bending term yy²·Ls/(700·Es·I); these are equal at yy = y*. The lateral stiffness is k_y = 12·Es·I/Ls³. Holding the end instead through a lateral spring of stiffness b·k_y multiplies the bending term by 1 + 84/(1 + b).
-/

open Real

namespace AxialStiffnessOfALaterallyDisplaced

/-- Under axial tension, the slope profile φ(s) is zero at the guided end s = 1. -/
theorem slope_profile_vanishes_at_guided_end (z : ℝ) (hz : 0 < z) (hne : z * cosh z - sinh z ≠ 0) :
    z * (cosh z - cosh (z * 1)) / (z * cosh z - sinh z) = 0 := by
  ring

/-- With the zero-load stiffnesses at held displacement, the ratio k/k_y of axial to lateral stiffness simplifies to Ls²/(ws² + 3·yy²/175). -/
theorem axial_to_lateral_stiffness_ratio (Es ts ws Ls yy : ℝ) (hEs : 0 < Es) (hts : 0 < ts) (hws : 0 < ws) (hLs : 0 < Ls)
    (hyy : 0 < yy) :
    1 / (Ls / (Es * ws * ts) + yy ^ 2 * Ls / (700 * Es * ts * ws ^ 3 / 12)) / (12 * Es * (ts * ws ^ 3 / 12) / Ls ^ 3) = Ls ^ 2 / (ws ^ 2 + 3 * yy ^ 2 / 175) := by
  field_simp
  ring

/-- For a lateral holding spring with b > 0, the reciprocal of the factor 1 + 84/(1 + b) equals (1 + b)/(85 + b). This reciprocal is the square of the displacement, in units of y*, at which the zero-load axial stiffness is half that of the straight beam. -/
theorem reciprocal_of_spring_holder_factor (b : ℝ) (hb : 0 < b) :
    1 / (1 + 84 / (1 + b)) = (1 + b) / (85 + b) := by
  field_simp
  ring

end AxialStiffnessOfALaterallyDisplaced
